import Mathlib

/-!
# Thermal NO from the Zeldovich mechanism: rate law, lean methane–air mixture and temperature sensitivity

Thermal NO forms in an ideal burnt gas at constant temperature and pressure through (I) O+N₂ ⇌ NO+N and (II) N+O₂ ⇌ NO+O, under mass action with fixed N₂, O₂ and O densities. r1 and r2 are the one-way equilibrium rates of (I) and (II), aa is [NO]/[NO]_eq, and ff is [O]/[O]_eq, equal to 1 unless stated. With b = [N]/[N]_eq, the net rates are r1(ff−aa·b) and r2(b−ff·aa). ss is time, and tn is the lifetime of an N atom against oxidation by O₂. ph is the equivalence ratio of a lean, completely burnt methane–air mixture; yy is the air's O₂ mole fraction, the rest being N₂. Ts is temperature. The forward rate coefficient of (I) and the equilibrium constant of O₂ ⇌ 2O are assumed proportional to exp(−tha/Ts) and exp(−thb/Ts), respectively.
-/

open Real

namespace ThermalNoFromTheZeldovichMechanism

/-- With O atoms at equilibrium and κ = r1/r2, the relative N density b = (κ + aa)/(1 + κ·aa) makes the net rates of (I) and (II) equal, so N production and loss balance. -/
theorem steady_n_density_balances_net_rates (aa r1 r2 : ℝ) (haa : 0 < aa) (hr1 : 0 < r1) (hr2 : 0 < r2) :
    r1 * (1 - aa * (r1 / r2 + aa) / (1 + aa * r1 / r2)) = r2 * ((r1 / r2 + aa) / (1 + aa * r1 / r2) - aa) := by
  field_simp
  ring

/-- With O atoms at equilibrium and N at its steady density, the NO formation rate, the sum of the net rates of (I) and (II), is 2·r1·(1 − aa²)/(1 + κ·aa), where κ = r1/r2. -/
theorem no_formation_rate_with_steady_n (aa r1 r2 : ℝ) (haa : 0 < aa) (hr1 : 0 < r1) (hr2 : 0 < r2) :
    r1 * (1 - aa * (r1 / r2 + aa) / (1 + aa * r1 / r2)) + r2 * ((r1 / r2 + aa) / (1 + aa * r1 / r2) - aa) = 2 * r1 * (1 - aa ^ 2) / (1 + aa * r1 / r2) := by
  field_simp
  ring

/-- With the O density held at ff times its equilibrium value, the net rates of (I) and (II) are equal when the N density is ff times its steady value for equilibrium O. -/
theorem scaled_n_density_balances_net_rates_at_scaled_o (aa r1 r2 ff : ℝ) (haa : 0 < aa) (hr1 : 0 < r1) (hr2 : 0 < r2) (hff : 0 < ff) :
    r1 * (ff - aa * ff * (r1 / r2 + aa) / (1 + aa * r1 / r2)) = r2 * (ff * (r1 / r2 + aa) / (1 + aa * r1 / r2) - ff * aa) := by
  field_simp
  ring

/-- With the O density held at ff times its equilibrium value and N at the corresponding steady density, the net rates of (I) and (II) add up to ff times the NO formation rate for equilibrium O. -/
theorem no_formation_rate_scales_with_o_density (aa r1 r2 ff : ℝ) (haa : 0 < aa) (hr1 : 0 < r1) (hr2 : 0 < r2) (hff : 0 < ff) :
    r1 * (ff - aa * ff * (r1 / r2 + aa) / (1 + aa * r1 / r2)) + r2 * (ff * (r1 / r2 + aa) / (1 + aa * r1 / r2) - ff * aa) = 2 * ff * r1 * (1 - aa ^ 2) / (1 + aa * r1 / r2) := by
  field_simp
  ring

/-- The N density [N] = r1·tn·(1 − exp(−ss/tn)) satisfies d[N]/d(ss) = r1 − [N]/tn, the rate equation for N atoms with the forward reactions alone. -/
theorem n_buildup_solves_forward_rate_equation (ss r1 tn : ℝ) (hss : 0 < ss) (hr1 : 0 < r1) (htn : 0 < tn) :
    deriv (fun ss ↦ r1 * tn * (1 - exp ((-ss) / tn))) ss = r1 - r1 * tn * (1 - exp ((-ss) / tn)) / tn := by
  have hder : HasDerivAt (fun ss ↦ r1 * tn * (1 - exp ((-ss) / tn))) _ ss :=
    (((hasDerivAt_id' _).fun_neg.div_const tn).exp.const_sub 1).const_mul (r1 * tn)
  rw [hder.deriv]
  field_simp
  ring

/-- Per mole of methane, 3 moles of CO₂ and H₂O, 2/ph − 2 moles of leftover O₂ and 2(1 − yy)/(ph·yy) moles of N₂ add up to 1 + 2/(ph·yy) moles of burnt gas. -/
theorem total_moles_of_burnt_gas (ph yy : ℝ) (hph : 0 < ph) (hyy : 0 < yy) :
    3 + (2 / ph - 2) + 2 * (1 - yy) / (ph * yy) = 1 + 2 / (ph * yy) := by
  field_simp
  ring

/-- The moles of leftover O₂ divided by the total moles of burnt gas give the O₂ mole fraction 2·yy·(1 − ph)/(2 + ph·yy). -/
theorem o2_mole_fraction_in_burnt_gas (ph yy : ℝ) (hph : 0 < ph) (hyy : 0 < yy) :
    (2 / ph - 2) / (1 + 2 / (ph * yy)) = 2 * yy * (1 - ph) / (2 + ph * yy) := by
  field_simp
  ring

/-- The moles of N₂ divided by the total moles of burnt gas give the N₂ mole fraction 2(1 − yy)/(2 + ph·yy). -/
theorem n2_mole_fraction_in_burnt_gas (ph yy : ℝ) (hph : 0 < ph) (hyy : 0 < yy) :
    2 * (1 - yy) / (ph * yy) / (1 + 2 / (ph * yy)) = 2 * (1 - yy) / (2 + ph * yy) := by
  field_simp
  ring

/-- The factor exp(−tha/Ts)·√(exp(−thb/Ts))/Ts, which carries the temperature dependence of the initial growth rate of the NO mole fraction at fixed pressure and mixture, has the logarithmic derivative (tha + thb/2)/Ts² − 1/Ts with respect to Ts. -/
theorem temperature_sensitivity_of_initial_no_rate (Ts tha thb : ℝ) (hTs : 0 < Ts) (htha : 0 < tha) (hthb : 0 < thb) :
    deriv (fun Ts ↦ log (exp ((-tha) / Ts) * √(exp ((-thb) / Ts)) / Ts)) Ts = (tha + thb / 2) / Ts ^ 2 - 1 / Ts := by
  have hder : HasDerivAt (fun Ts ↦ log (exp ((-tha) / Ts) * √(exp ((-thb) / Ts)) / Ts)) _ Ts :=
    ((((hasDerivAt_const _ (-tha)).fun_div (hasDerivAt_id' _) (by positivity)).exp.fun_mul (((hasDerivAt_const _ (-thb)).fun_div (hasDerivAt_id' _) (by positivity)).exp.sqrt (by positivity))).fun_div (hasDerivAt_id' _) (by positivity)).log (by positivity)
  rw [hder.deriv]
  field_simp
  rw [Real.sq_sqrt (by positivity)]
  ring

end ThermalNoFromTheZeldovichMechanism
